import Mathlib

/-!
# Thermo-optic phase of a silicon ring at constant heater power

A heated silicon ring is modelled as a single thermal node with heat capacity C and thermal conductance G to a constant ambient. The heater-induced round-trip phase φ is proportional to the temperature rise, so the energy balance gives τ·dφ/dt = κP − φ. Here τ = C/G, P is the heater power and κ is the steady phase per unit power. The theorems concern the exponential expression for φ at constant P.

In the theorems, t is time, ta is the thermal time constant τ, A is the steady phase κP held by the constant power, and p0 is the initial phase. The symbol phc denotes the phase at time t, A + (p0 − A)·exp(−t/ta). The quantities ta, A and p0 are taken to be positive.
-/

open Real

namespace ThermoOpticPhaseOfASilicon

/-- At any time t > 0, the phase A + (p0 − A)·exp(−t/ta) satisfies the constant-power relaxation equation: ta times its time derivative equals the steady phase A minus the current phase phc. -/
theorem exponential_phase_satisfies_relaxation_equation (t ta A p0 phc : ℝ) (ht : 0 < t) (hta : 0 < ta) (hA : 0 < A) (hp0 : 0 < p0)
    (ephc : phc = A + (p0 - A) * exp ((-t) / ta)) :
    ta * deriv (fun t ↦ A + (p0 - A) * exp ((-t) / ta)) t = A - phc := by
  subst ephc
  have hder : HasDerivAt (fun t ↦ A + (p0 - A) * exp ((-t) / ta)) _ t :=
    (((hasDerivAt_id' _).fun_neg.div_const ta).exp.const_mul (p0 - A)).const_add A
  rw [hder.deriv]
  field_simp
  ring

/-- At t = 0, the phase A + (p0 − A)·exp(−t/ta) equals the initial phase p0. -/
theorem exponential_phase_satisfies_initial_condition (ta A p0 : ℝ) (hta : 0 < ta) (hA : 0 < A) (hp0 : 0 < p0) :
    A + (p0 - A) * exp ((-0) / ta) = p0 := by
  norm_num

end ThermoOpticPhaseOfASilicon
